import Mathlib

/-!
# Longitudinal motion in a linac rf bucket: invariant and linearised restoring term

A nonrelativistic ion of charge q crosses a radio-frequency linac section whose gaps are replaced by their mean action. Its phase t is zero at maximum energy gain and increases for later arrival; the synchronous phase is −p, with p > 0. The ion's energy minus that of the synchronous ion is u. Ws is the synchronous kinetic energy and Ls the distance travelled in one rf period, both frozen at a reference point. B = qE0T, where E0 is the mean axial field amplitude and T the transit-time factor. With the phase slip linear in u/Ws, the premises are the equations of motion along the distance s:

du/ds = B(cos t − cos p),
dt/ds = −πu/(Ls·Ws).

They give d²t/ds² = −(πB/(Ls·Ws))(cos t − cos p). Define H = πu²/(2·Ls·Ws) + B(sin t − t cos p). Ls, Ws and B are positive.
-/

open Real

namespace LongitudinalMotionInALinacRf

/-- For a positive energy offset u, ∂H/∂u times the energy rate B(cos t − cos p) plus ∂H/∂t times the phase slip rate −πu/(Ls·Ws) is zero. -/
theorem bucket_invariant_has_zero_rate_of_change (u p Ls Ws B t : ℝ) (hu : 0 < u) (hp : 0 < p) (hLs : 0 < Ls) (hWs : 0 < Ws) (hB : 0 < B) :
    deriv (fun u ↦ π * u ^ 2 / (2 * Ls * Ws) + B * (sin t - t * cos p)) u * B * (cos t - cos p) + deriv (fun t ↦ π * u ^ 2 / (2 * Ls * Ws) + B * (sin t - t * cos p)) t * ((-π) * u / (Ls * Ws)) = 0 := by
  have hder1 : HasDerivAt (fun u ↦ π * u ^ 2 / (2 * Ls * Ws) + B * (sin t - t * cos p)) _ u :=
    ((((hasDerivAt_id' _).fun_pow 2).const_mul π).div_const (2 * Ls * Ws)).add_const (B * (sin t - t * cos p))
  have hder2 : HasDerivAt (fun t ↦ π * u ^ 2 / (2 * Ls * Ws) + B * (sin t - t * cos p)) _ t :=
    (((hasDerivAt_id' _).sin.fun_sub ((hasDerivAt_id' _).mul_const (cos p))).const_mul B).const_add (π * u ^ 2 / (2 * Ls * Ws))
  rw [hder1.deriv, hder2.deriv]
  ring

/-- The linearised restoring coefficient of the phase motion, πB/(Ls·Ws) times the derivative of cos t with respect to t at the synchronous phase t = −p, equals πB sin p/(Ls·Ws). -/
theorem linearised_restoring_coefficient_at_synchronous_phase (p Ls Ws B : ℝ) (hp : 0 < p) (hLs : 0 < Ls) (hWs : 0 < Ws) (hB : 0 < B) :
    π * B / (Ls * Ws) * deriv (fun t ↦ cos t) (-p) = π * B * sin p / (Ls * Ws) := by
  have hder : HasDerivAt (fun t ↦ cos t) _ (-p) :=
    (hasDerivAt_id' _).cos
  rw [hder.deriv]
  simp
  ring

end LongitudinalMotionInALinacRf
